import Mathlib

/-!
# Algebraic steps for the p–d hybridisation function in a cubic perovskite

A metal atom in an ideal cubic perovskite has six oxygen ligands on the Cartesian axes. Its d orbitals couple by two-centre hopping to a bath of oxygen p orbitals; orbitals of δ symmetry about a bond do not couple.

The variables x, y, w are Cartesian coordinates from the metal, with r² = x² + y² + w². Up to a common radial factor, d(x²−y²) is (√3/2)(x² − y²) and d(3x²−r²) is (2x² − y² − w²)/2, and likewise for permuted axes.

The hybridisation function is Δ(z) = ∫ρ(ω)dω/(z − ω), with spectral density ρ. Restricting the bath to the six ligands leaves one pole, at the centre a₁ (mean energy) of ρ. The variable z is the energy argument, om is the bath energy ω, and aa is a₁. The theorems take all variables as positive real numbers.
-/

open Real

namespace AlgebraicStepsForThePD

/-- The polynomial of d(x²−y²) equals √3/2 times that of d(3x²−r²), which has σ symmetry about the x axis, plus 1/2 times that of d(w²−y²), which has δ symmetry about it. -/
theorem d_x2_y2_decomposition_about_x_axis (x y w : ℝ) (hx : 0 < x) (hy : 0 < y) (hw : 0 < w) :
    √3 / 2 * (x ^ 2 - y ^ 2) = √3 / 2 * (2 * x ^ 2 - y ^ 2 - w ^ 2) / 2 + 1 / 2 * √3 / 2 * (w ^ 2 - y ^ 2) := by
  ring

/-- The polynomial of d(x²−y²) equals −√3/2 times that of d(3y²−r²), which has σ symmetry about the y axis, plus 1/2 times that of d(x²−w²), which has δ symmetry about it. -/
theorem d_x2_y2_decomposition_about_y_axis (x y w : ℝ) (hx : 0 < x) (hy : 0 < y) (hw : 0 < w) :
    √3 / 2 * (x ^ 2 - y ^ 2) = (-√3) / 2 * (2 * y ^ 2 - x ^ 2 - w ^ 2) / 2 + 1 / 2 * √3 / 2 * (x ^ 2 - w ^ 2) := by
  ring

/-- For positive real z, ω and a₁ with z ≠ ω and z ≠ a₁, the kernel 1/(z − ω) equals the pole 1/(z − a₁), plus the linear term (ω − a₁)/(z − a₁)², plus the exact remainder (ω − a₁)²/((z − a₁)²(z − ω)). -/
theorem resolvent_kernel_expansion_about_spectral_centre (z om aa : ℝ) (hz : 0 < z) (hom : 0 < om) (haa : 0 < aa) (hne : z - om ≠ 0)
    (hne1 : z - aa ≠ 0) (hne2 : (z - aa) ^ 2 ≠ 0) (hne3 : (z - aa) ^ 2 * (z - om) ≠ 0) :
    1 / (z - om) = 1 / (z - aa) + (om - aa) / (z - aa) ^ 2 + (om - aa) ^ 2 / ((z - aa) ^ 2 * (z - om)) := by
  field_simp
  ring

end AlgebraicStepsForThePD
